import Mathlib

/-!
# Load-line slopes and growth rates for an active–passive metal electrode

An electrode at uniform potential v, with interfacial capacitance cc, is fed from a constant source potential w through a series resistance r. With metal current i, cc·dv/dt = (w − v)/r − i(v) ≡ −h(v); steady states are zeros of h.

An assumed active–passive model takes i(v) = aa/cosh(v/bb) + jj·exp(v/kk): dissolution blocked by a surface layer, plus a coverage-independent anodic current, with current scales aa, jj and potential scales bb, kk. dis denotes di/dv.

Two separate examples of h come first. One has zeros za, zb, zc, with exp v chosen as its positive cofactor. The other is h = aa·x³, where x is the displacement from a steady state at which the load line is tangent to i; there aa is the cubic coefficient, w the initial displacement, and xmarg the displacement at time t.

All variables except dis are taken positive.
-/

open Real

namespace LoadLineSlopesAndGrowthRates

/-- For the example h(v) = (v − za)(v − zb)(v − zc)·exp v, the slope dh/dv at the steady state zb is (zb − za)(zb − zc)·exp zb. -/
theorem slope_at_zero_of_factored_current_imbalance (za zb zc : ℝ) (hza : 0 < za) (hzb : 0 < zb) (hzc : 0 < zc) :
    deriv (fun v ↦ (v - za) * (v - zb) * (v - zc) * exp v) zb = (zb - za) * (zb - zc) * exp zb := by
  have hder : HasDerivAt (fun v ↦ (v - za) * (v - zb) * (v - zc) * exp v) _ zb :=
    ((((hasDerivAt_id' _).sub_const za).fun_mul ((hasDerivAt_id' _).sub_const zb)).fun_mul ((hasDerivAt_id' _).sub_const zc)).fun_mul (hasDerivAt_id' _).exp
  rw [hder.deriv]
  ring

/-- For a positive initial displacement w and times t > 0, the displacement xmarg = w/√(1 + 2·aa·w²·t/cc) satisfies cc·dx/dt = −aa·x³. -/
theorem algebraic_decay_solves_cubic_tangent_equation (w cc aa t xmarg : ℝ) (hw : 0 < w) (hcc : 0 < cc) (haa : 0 < aa) (ht : 0 < t)
    (exmarg : xmarg = w / √(1 + 2 * aa * w ^ 2 * t / cc)) :
    cc * deriv (fun t ↦ w / √(1 + 2 * aa * w ^ 2 * t / cc)) t = (-aa) * xmarg ^ 3 := by
  subst exmarg
  have hder : HasDerivAt (fun t ↦ w / √(1 + 2 * aa * w ^ 2 * t / cc)) _ t :=
    (hasDerivAt_const _ w).fun_div (((((hasDerivAt_id' _).const_mul (2 * aa * w ^ 2)).div_const cc).const_add 1).sqrt (by positivity)) (by positivity)
  rw [hder.deriv]
  field_simp
  ring

/-- At positive potential v, the model current aa/cosh(v/bb) + jj·exp(v/kk) has the slope dis = −(aa/bb)·tanh(v/bb)/cosh(v/bb) + (jj/kk)·exp(v/kk). -/
theorem slope_of_model_metal_current (v aa bb jj kk dis : ℝ) (hv : 0 < v) (haa : 0 < aa) (hbb : 0 < bb) (hjj : 0 < jj)
    (hkk : 0 < kk)
    (edis : dis = (-aa) / bb * tanh (v / bb) / cosh (v / bb) + jj / kk * exp (v / kk)) :
    deriv (fun v ↦ aa / cosh (v / bb) + jj * exp (v / kk)) v = dis := by
  subst edis
  have hder : HasDerivAt (fun v ↦ aa / cosh (v / bb) + jj * exp (v / kk)) _ v :=
    ((hasDerivAt_const _ aa).fun_div ((hasDerivAt_id' _).div_const bb).cosh (by positivity)).fun_add (((hasDerivAt_id' _).div_const kk).exp.const_mul jj)
  rw [hder.deriv]
  simp only [Real.sinh_eq, Real.cosh_eq, Real.tanh_eq_sinh_div_cosh]
  field_simp
  ring

/-- For the model current at positive v, the derivative with respect to v of the rate of change of potential, ((w − v)/r − i(v))/cc, is −(dis + 1/r)/cc. -/
theorem linearised_growth_rate_for_model_current (v w r cc aa bb jj kk dis : ℝ) (hv : 0 < v) (hw : 0 < w) (hr : 0 < r) (hcc : 0 < cc)
    (haa : 0 < aa) (hbb : 0 < bb) (hjj : 0 < jj) (hkk : 0 < kk)
    (edis : dis = (-aa) / bb * tanh (v / bb) / cosh (v / bb) + jj / kk * exp (v / kk)) :
    deriv (fun v ↦ ((w - v) / r - (aa / cosh (v / bb) + jj * exp (v / kk))) / cc) v = (-(dis + 1 / r)) / cc := by
  subst edis
  have hder : HasDerivAt (fun v ↦ ((w - v) / r - (aa / cosh (v / bb) + jj * exp (v / kk))) / cc) _ v :=
    ((((hasDerivAt_id' _).const_sub w).div_const r).fun_sub (((hasDerivAt_const _ aa).fun_div ((hasDerivAt_id' _).div_const bb).cosh (by positivity)).fun_add (((hasDerivAt_id' _).div_const kk).exp.const_mul jj))).div_const cc
  rw [hder.deriv]
  simp only [Real.sinh_eq, Real.cosh_eq, Real.tanh_eq_sinh_div_cosh]
  field_simp
  ring

/-- For the model current at positive v, the source potential v + r·i(v) that holds v steady has the derivative r·(dis + 1/r) with respect to v. -/
theorem slope_of_steady_source_potential (v r aa bb jj kk dis : ℝ) (hv : 0 < v) (hr : 0 < r) (haa : 0 < aa) (hbb : 0 < bb)
    (hjj : 0 < jj) (hkk : 0 < kk)
    (edis : dis = (-aa) / bb * tanh (v / bb) / cosh (v / bb) + jj / kk * exp (v / kk)) :
    deriv (fun v ↦ v + r * (aa / cosh (v / bb) + jj * exp (v / kk))) v = r * (dis + 1 / r) := by
  subst edis
  have hder : HasDerivAt (fun v ↦ v + r * (aa / cosh (v / bb) + jj * exp (v / kk))) _ v :=
    (hasDerivAt_id' _).fun_add ((((hasDerivAt_const _ aa).fun_div ((hasDerivAt_id' _).div_const bb).cosh (by positivity)).fun_add (((hasDerivAt_id' _).div_const kk).exp.const_mul jj)).const_mul r)
  rw [hder.deriv]
  simp only [Real.sinh_eq, Real.cosh_eq, Real.tanh_eq_sinh_div_cosh]
  field_simp
  ring

end LoadLineSlopesAndGrowthRates
